import Mathlib

/-!
# Europium 4f levels in a screening-shell model

In a model of europium in a host, the 4f level of the ion with charge Q (2 or 3) is E_Q = −I_Q + Δ_Q relative to vacuum, with I_Q the free-ion ionisation energy. A screening charge −Qe at radius R_Q, outside the 4f density, gives the shift Δ_Q = Q·kk/R_Q, where kk = e²/(4πε₀). R2s and R3s are R₂ and R₃, rho = R₂/R₃, ii = I₂, u0 = I₃ − I₂, and uu is the Coulomb energy U = E₂ − E₃. With η = Δ₃/Δ₂ − 1 = 3·rho/2 − 1, written et, one has Δ₂ = (u0 − uu)/η. A further postulate is η = aa − bb·uu, with the same constants aa and bb in every host. The values of U in hosts A and B are ua and ub.
-/

open Real

namespace EuropiumFLevelsInAScreening

/-- The difference Δ₃ − Δ₂ of the Eu³⁺ and Eu²⁺ shifts equals ηΔ₂, where η = 3R₂/(2R₃) − 1. -/
theorem shift_difference_eq_eta_mul_shift (kk R2s R3s : ℝ) (hkk : 0 < kk) (hR2s : 0 < R2s) (hR3s : 0 < R3s) :
    3 * kk / R3s - 2 * kk / R2s = (3 * R2s / (2 * R3s) - 1) * 2 * kk / R2s := by
  field_simp

/-- The radii R₂ = 2·kk·η/(u0 − U) and R₃ = 3·kk·η/((1 + η)(u0 − U)) give the shift difference Δ₃ − Δ₂ = u0 − U. -/
theorem screening_radii_reproduce_shift_difference (kk et uu u0 : ℝ) (hkk : 0 < kk) (het : 0 < et) (huu : 0 < uu) (hu0 : 0 < u0)
    (hne : 3 * kk * et / ((1 + et) * (u0 - uu)) ≠ 0) (hne1 : (1 + et) * (u0 - uu) ≠ 0)
    (hne2 : 2 * kk * et / (u0 - uu) ≠ 0) (hne3 : u0 - uu ≠ 0) :
    3 * kk / (3 * kk * et / ((1 + et) * (u0 - uu))) - 2 * kk / (2 * kk * et / (u0 - uu)) = u0 - uu := by
  field_simp
  ring

/-- With η = aa − bb·U nonzero, the Eu²⁺ level E₂ = −I₂ + (u0 − U)/η has derivative −(aa − bb·u0)/η² with respect to U. -/
theorem deriv_eu2_level_wrt_coulomb_energy (aa bb uu u0 ii : ℝ) (haa : 0 < aa) (hbb : 0 < bb) (huu : 0 < uu) (hu0 : 0 < u0)
    (hii : 0 < ii) (hne : aa - bb * uu ≠ 0) (hne1 : (aa - bb * uu) ^ 2 ≠ 0) :
    deriv (fun uu ↦ (-ii) + (u0 - uu) / (aa - bb * uu)) uu = (-(aa - bb * u0)) / (aa - bb * uu) ^ 2 := by
  have hder : HasDerivAt (fun uu ↦ (-ii) + (u0 - uu) / (aa - bb * uu)) _ uu :=
    (((hasDerivAt_id' _).const_sub u0).fun_div (((hasDerivAt_id' _).const_mul bb).const_sub aa) hne).const_add (-ii)
  rw [hder.deriv]
  ring

/-- With η = aa − bb·U nonzero, the Eu³⁺ level E₃ = E₂ − U has derivative −(aa − bb·u0)/η² − 1 with respect to U. -/
theorem deriv_eu3_level_wrt_coulomb_energy (aa bb uu u0 ii : ℝ) (haa : 0 < aa) (hbb : 0 < bb) (huu : 0 < uu) (hu0 : 0 < u0)
    (hii : 0 < ii) (hne : aa - bb * uu ≠ 0) (hne1 : (aa - bb * uu) ^ 2 ≠ 0) :
    deriv (fun uu ↦ (-ii) + (u0 - uu) / (aa - bb * uu) - uu) uu = (-(aa - bb * u0)) / (aa - bb * uu) ^ 2 - 1 := by
  have hder : HasDerivAt (fun uu ↦ (-ii) + (u0 - uu) / (aa - bb * uu) - uu) _ uu :=
    ((((hasDerivAt_id' _).const_sub u0).fun_div (((hasDerivAt_id' _).const_mul bb).const_sub aa) hne).const_add (-ii)).fun_sub (hasDerivAt_id' _)
  rw [hder.deriv]
  ring

/-- The Eu²⁺ shift Δ₂ in host B minus that in host A equals −(aa − bb·u0)(ub − ua)/(η_A·η_B), where η_A = aa − bb·ua and η_B = aa − bb·ub are nonzero. -/
theorem eu2_shift_difference_between_hosts (aa bb u0 ua ub : ℝ) (haa : 0 < aa) (hbb : 0 < bb) (hu0 : 0 < u0) (hua : 0 < ua)
    (hub : 0 < ub) (hne : aa - bb * ub ≠ 0) (hne1 : aa - bb * ua ≠ 0)
    (hne2 : (aa - bb * ua) * (aa - bb * ub) ≠ 0) :
    (u0 - ub) / (aa - bb * ub) - (u0 - ua) / (aa - bb * ua) = (-(aa - bb * u0)) * (ub - ua) / ((aa - bb * ua) * (aa - bb * ub)) := by
  grind

/-- At fixed U, with η = 3·rho/2 − 1 nonzero, the radius ratio rho times the derivative of the Eu²⁺ shift Δ₂ = (u0 − U)/η with respect to rho equals −Δ₂(1 + η)/η. -/
theorem eu2_shift_sensitivity_to_radius_ratio (rho uu u0 : ℝ) (hrho : 0 < rho) (huu : 0 < uu) (hu0 : 0 < u0)
    (hne : 3 * rho / 2 - 1 ≠ 0) :
    rho * deriv (fun rho ↦ (u0 - uu) / (3 * rho / 2 - 1)) rho = (-((u0 - uu) / (3 * rho / 2 - 1))) * (1 + (3 * rho / 2 - 1)) / (3 * rho / 2 - 1) := by
  have hder : HasDerivAt (fun rho ↦ (u0 - uu) / (3 * rho / 2 - 1)) _ rho :=
    (hasDerivAt_const _ (u0 - uu)).fun_div ((((hasDerivAt_id' _).const_mul 3).div_const 2).sub_const 1) hne
  rw [hder.deriv]
  field_simp
  ring

end EuropiumFLevelsInAScreening
